import Mathlib

/-!
# Wigner–Seitz sphere model of a Wigner crystal, Fermi-sea exchange, and ions in a Penning trap

A Wigner crystal is modelled by independent neutral spheres, each holding one particle in a uniform background; rs is the sphere radius in Bohr radii.

In the plane-wave Fermi sea used for comparison, kf is the Fermi wave number, e2 = q²/(4πε₀) for electron charge −q, and x is kf times the electron separation. The spherical Bessel functions are j₀ = sin(x)/x and j₁ = (sin(x) − x·cos(x))/x².

For an ion crystal rotating rigidly in an ideal Penning trap, ms is the ion mass, z its axial coordinate and Rc its distance from the axis. Oc, wz and wr are the cyclotron, axial and crystal-rotation angular frequencies. The time derivative of the ion's azimuth is td in the rotating frame and td − wr in the laboratory.
-/

open Real

namespace WignerSeitzSphereModelOfA

/-- The zero-point energy 3/(√rs)³ divided by the magnitude 9/(5·rs) of the static energy, both per particle and in rydbergs, equals 5/(3√rs). -/
theorem zero_point_to_static_energy_ratio (rs : ℝ) (hrs : 0 < rs) :
    3 / (√rs) ^ 3 / (9 / (5 * rs)) = 5 / (3 * √rs) := by
  field_simp
  rw [Real.sq_sqrt (by positivity)]
  ring

/-- For x > 0, the derivative of j₀² + j₁² with respect to x is −4j₁²/x. -/
theorem deriv_sum_of_spherical_bessel_squares (x : ℝ) (hx : 0 < x) :
    deriv (fun x ↦ (sin x / x) ^ 2 + ((sin x - x * cos x) / x ^ 2) ^ 2) x = (-4) * ((sin x - x * cos x) / x ^ 2) ^ 2 / x := by
  have hder : HasDerivAt (fun x ↦ (sin x / x) ^ 2 + ((sin x - x * cos x) / x ^ 2) ^ 2) _ x :=
    (((hasDerivAt_id' _).sin.fun_div (hasDerivAt_id' _) (by positivity)).fun_pow 2).fun_add ((((hasDerivAt_id' _).sin.fun_sub ((hasDerivAt_id' _).fun_mul (hasDerivAt_id' _).cos)).fun_div ((hasDerivAt_id' _).fun_pow 2) (by positivity)).fun_pow 2)
  rw [hder.deriv]
  grind

/-- The factors of the exchange energy per electron multiply to −3·e2·kf/(4π). They are half the density kf³/(3π²), the factor 4π·e2/kf², the coefficient −9/2 from the pair distribution, and 1/4, the value of ∫₀^∞ j₁²/x dx, here taken as given. -/
theorem exchange_energy_factors_combine (e2 kf : ℝ) (he2 : 0 < e2) (hkf : 0 < kf) :
    kf ^ 3 / (3 * π ^ 2) / 2 * 4 * π * e2 * ((-9) / 2) / kf ^ 2 * (1 / 4) = (-3) * e2 * kf / (4 * π) := by
  field_simp
  ring

/-- With laboratory angular velocity td − wr, the azimuthal kinetic, magnetic and electric terms of the ion's Lagrangian add up to an azimuthal kinetic term in td, plus a magnetic term with cyclotron frequency Oc − 2·wr, minus the effective potential ms·wz²·z²/2 + ms·(wr·(Oc − wr) − wz²/2)·Rc²/2. -/
theorem penning_lagrangian_terms_in_rotating_frame (ms z Oc wr wz td Rc : ℝ) (hms : 0 < ms) (hz : 0 < z) (hOc : 0 < Oc) (hwr : 0 < wr)
    (hwz : 0 < wz) (htd : 0 < td) (hRc : 0 < Rc) :
    ms * Rc ^ 2 * (td - wr) ^ 2 / 2 + ms * Oc * Rc ^ 2 * (td - wr) / 2 - ms * wz ^ 2 * (z ^ 2 - Rc ^ 2 / 2) / 2 = ms * Rc ^ 2 * td ^ 2 / 2 + ms * (Oc - 2 * wr) * Rc ^ 2 * td / 2 - (ms * wz ^ 2 * z ^ 2 / 2 + ms * (wr * (Oc - wr) - wz ^ 2 / 2) * Rc ^ 2 / 2) := by
  ring

/-- The square of the rotating-frame cyclotron frequency Oc − 2·wr equals Oc² minus twice 2·wr·(Oc − wr), the expression that force balance gives for the squared plasma frequency. -/
theorem rotating_frame_cyclotron_frequency_squared (Oc wr : ℝ) (hOc : 0 < Oc) (hwr : 0 < wr) :
    (Oc - 2 * wr) ^ 2 = Oc ^ 2 - 2 * (2 * wr * (Oc - wr)) := by
  ring

end WignerSeitzSphereModelOfA
